import Mathlib

/-!
# Magnetic anisotropy of a two-dimensional Rashba ferromagnet with one occupied band

Non-interacting electrons of effective mass m fill a parabolic two-dimensional band at zero temperature. An exchange field splits the band by 2J, and a weak Rashba coupling α acts on the spins. Only the majority spin band is occupied. To second order in α, the energy per area with the spin polarisation along the layer normal exceeds that with the polarisation in the plane by the anisotropy K = ers · n1 · (1 − n1/ncs). This expression is taken as the premise.

Here n1 is the number of electrons per area, and ers = mα²/(2ħ²) is the Rashba energy. The threshold density ncs = mJ/(πħ²) is the value of n1 at which the Fermi energy, measured from the bottom of the majority band without Rashba coupling, reaches 2J.
-/

open Real

namespace MagneticAnisotropyOfATwoDimensional

/-- The derivative of the anisotropy K with respect to the electron density n1, at fixed Rashba energy and threshold density, is ers · (1 − 2 · n1/ncs). -/
theorem deriv_anisotropy_wrt_density (n1 ncs ers : ℝ) (hn1 : 0 < n1) (hncs : 0 < ncs) (hers : 0 < ers) :
    deriv (fun n1 ↦ ers * n1 * (1 - n1 / ncs)) n1 = ers * (1 - 2 * n1 / ncs) := by
  have hder : HasDerivAt (fun n1 ↦ ers * n1 * (1 - n1 / ncs)) _ n1 :=
    ((hasDerivAt_id' _).const_mul ers).fun_mul (((hasDerivAt_id' _).div_const ncs).const_sub 1)
  rw [hder.deriv]
  ring

/-- At half the threshold density, the anisotropy K equals one quarter of the product of the threshold density and the Rashba energy. -/
theorem anisotropy_at_half_threshold_density (ncs ers : ℝ) (hncs : 0 < ncs) (hers : 0 < ers) :
    ers * (ncs / 2) * (1 - ncs / 2 / ncs) = ncs * ers / 4 := by
  field_simp
  ring

end MagneticAnisotropyOfATwoDimensional
